import Mathlib

/-!
# SiC growth from CH₃SiCl₃ in H₂: first-order effect of unequal diffusivities

SiC grows from dilute CH₃SiCl₃ in H₂ through a steady isothermal stagnation-flow layer. The precursor decomposes into SiCl₂, CH₄ and HCl and vanishes at the surface, where equilibrium requires [HCl]² = kap²[SiCl₂][CH₄]. Concentrations are in units of the feed concentration. The diffusivities of CH₃SiCl₃, SiCl₂, CH₄, HCl are D(1+ea), D(1+eb), D(1+ec), D(1+ed). For equal diffusivities, ys is the reduced growth flux (flux divided by feed concentration and transfer coefficient), and the surface concentrations are 1 − ys (SiCl₂, CH₄) and 1 + 2·ys (HCl). Unequal diffusivities act like shifts pSi, pC, pCl of the outer element concentrations; their first-order expressions and the linearised flux change are taken as given. mus is a weighted average of the precursor concentration: 0 in an equilibrated layer, 1/2 in a frozen one. Asym and Lsym are the coefficients in the first-order reduced flux ys·(1 + Asym) − Lsym·mus.
-/

open Real

namespace SicGrowthFromChSiclIn

/-- The reduced growth flux ys = (kap − 1)/(kap + 2) satisfies the surface law of mass action for equal diffusivities, (1 + 2·ys)² = kap²(1 − ys)². -/
theorem equal_diffusivity_flux_satisfies_mass_action (kap ys : ℝ) (hkap : 0 < kap) (eys : ys = (kap - 1) / (kap + 2)) :
    (1 + 2 * ys) ^ 2 = kap ^ 2 * (1 - ys) ^ 2 := by
  subst eys
  field_simp
  ring

/-- For equal diffusivities, the surface concentration 1 − ys of SiCl₂ and of CH₄ equals 3/(kap + 2). -/
theorem equal_diffusivity_surface_sicl2_and_ch4 (kap ys : ℝ) (hkap : 0 < kap) (eys : ys = (kap - 1) / (kap + 2)) :
    1 - ys = 3 / (kap + 2) := by
  subst eys
  field_simp
  ring

/-- For equal diffusivities, the surface concentration 1 + 2·ys of HCl equals 3·kap/(kap + 2). -/
theorem equal_diffusivity_surface_hcl (kap ys : ℝ) (hkap : 0 < kap) (eys : ys = (kap - 1) / (kap + 2)) :
    1 + 2 * ys = 3 * kap / (kap + 2) := by
  subst eys
  field_simp
  ring

/-- For positive mus, inserting the first-order shifts pSi, pC and pCl into the linearised change of the reduced growth flux gives ys·Asym − Lsym·mus, where Asym and Lsym depend only on kap and the relative diffusivity deviations. -/
theorem linearised_flux_change_in_terms_of_precursor_average (kap mus ea eb ec ed Asym Lsym ys pC pCl pSi : ℝ) (hkap : 0 < kap) (hmus : 0 < mus)
    (eAsym : Asym = (kap * (eb + ec) + 4 * ed) / (4 * (kap + 2)))
    (eLsym : Lsym = (kap * (eb + ec - 2 * ea) - 2 * (ed - ea)) / (2 * (kap + 2)))
    (eys : ys = (kap - 1) / (kap + 2)) (epC : pC = ea * mus + ec * (ys / 2 - mus))
    (epCl : pCl = 3 * ea * mus + 2 * eb * (ys / 2 - mus) - ed * (ys + mus))
    (epSi : pSi = ea * mus + eb * (ys / 2 - mus)) :
    (kap * (pSi + pC) + 4 * pSi - 2 * pCl) / (2 * (kap + 2)) = ys * Asym - Lsym * mus := by
  subst epSi epCl epC eys eLsym eAsym
  field_simp
  ring

/-- The ratio Lsym/(2·ys), which is the first-order excess of the equilibrated over the frozen growth flux relative to ys, equals [kap·(eb + ec − 2·ea) − 2·(ed − ea)]/[4·(kap − 1)] for kap ≠ 1. -/
theorem first_order_relative_separation_of_equilibrated_and_frozen_fluxes (kap ea eb ec ed Lsym ys : ℝ) (hkap : 0 < kap) (hne : 2 * ys ≠ 0)
    (hne1 : 4 * (kap - 1) ≠ 0)
    (eLsym : Lsym = (kap * (eb + ec - 2 * ea) - 2 * (ed - ea)) / (2 * (kap + 2)))
    (eys : ys = (kap - 1) / (kap + 2)) :
    Lsym / (2 * ys) = (kap * (eb + ec - 2 * ea) - 2 * (ed - ea)) / (4 * (kap - 1)) := by
  subst eys eLsym
  field_simp
  ring

/-- For the equilibrated layer (mus = 0), the difference of the first-order silicon and carbon shifts, divided by the equal-diffusivity surface concentration of SiCl₂, equals (eb − ec)(kap − 1)/6. -/
theorem equilibrated_relative_difference_of_silicon_and_carbon_shifts (kap ea eb ec : ℝ) (hkap : 0 < kap) (hne : 1 - (kap - 1) / (kap + 2) ≠ 0) :
    (ea * 0 + eb * ((kap - 1) / (kap + 2) / 2 - 0) - (ea * 0 + ec * ((kap - 1) / (kap + 2) / 2 - 0))) / (1 - (kap - 1) / (kap + 2)) = (eb - ec) * (kap - 1) / 6 := by
  field_simp
  ring

end SicGrowthFromChSiclIn
